import Mathlib

/-!
# Strengths of the aperture lenses of an electrostatic acceleration or deceleration gap

Nonrelativistic, paraxial ions cross a gap of length Ls between two plate electrodes with thin, open, round apertures. The axial field is uniform inside the gap and zero outside. The kinetic energy per unit charge on the axis, U, equals U0 at the entrance, and Ns = √(E₂/E₁) is the ratio of exit to entrance speed, with E₁ and E₂ the entrance and exit kinetic energies. At distance z from the entrance, inside the gap, U(z) = U0 + U0(Ns² − 1)z/Ls, and U′ = dU/dz is the axial field. It is taken as given that an aperture where the field steps by ΔU′ (downstream minus upstream) acts as a thin lens of strength, or inverse focal length, ΔU′/(4U), positive for a converging lens. K1s = (Ns² − 1)/(4Ls) and K2s = −(Ns² − 1)/(4Ls·Ns²) denote the closed forms for the entrance and exit lens strengths.
-/

open Real

namespace StrengthsOfTheApertureLensesOf

/-- At the entrance aperture, the field step dU/dz divided by 4·U0 equals K1s = (Ns² − 1)/(4Ls). -/
theorem entrance_aperture_lens_strength (Ns Ls z U0 K1s : ℝ) (hNs : 0 < Ns) (hLs : 0 < Ls) (hz : 0 < z) (hU0 : 0 < U0)
    (eK1s : K1s = (Ns ^ 2 - 1) / (4 * Ls)) :
    deriv (fun z ↦ U0 + U0 * (Ns ^ 2 - 1) * z / Ls) z / (4 * U0) = K1s := by
  subst eK1s
  have hder : HasDerivAt (fun z ↦ U0 + U0 * (Ns ^ 2 - 1) * z / Ls) _ z :=
    (((hasDerivAt_id' _).const_mul (U0 * (Ns ^ 2 - 1))).div_const Ls).const_add U0
  rw [hder.deriv]
  field_simp

/-- At the exit aperture, the field step −dU/dz divided by 4·U(Ls) equals K2s = −(Ns² − 1)/(4Ls·Ns²). -/
theorem exit_aperture_lens_strength (Ns Ls z U0 K2s : ℝ) (hNs : 0 < Ns) (hLs : 0 < Ls) (hz : 0 < z) (hU0 : 0 < U0)
    (hne : 4 * (U0 + U0 * (Ns ^ 2 - 1) * Ls / Ls) ≠ 0)
    (eK2s : K2s = (-(Ns ^ 2 - 1)) / (4 * Ls * Ns ^ 2)) :
    (-deriv (fun z ↦ U0 + U0 * (Ns ^ 2 - 1) * z / Ls) z) / (4 * (U0 + U0 * (Ns ^ 2 - 1) * Ls / Ls)) = K2s := by
  subst eK2s
  have hder : HasDerivAt (fun z ↦ U0 + U0 * (Ns ^ 2 - 1) * z / Ls) _ z :=
    (((hasDerivAt_id' _).const_mul (U0 * (Ns ^ 2 - 1))).div_const Ls).const_add U0
  rw [hder.deriv]
  field_simp
  ring

end StrengthsOfTheApertureLensesOf
